import Mathlib

/-!
# Error of the focal-point additivity approximation

The focal-point estimate ElL + (EhS − ElS) approximates EhL. Here EhL, EhS are CCSD(T) and ElL, ElS MP2 energies in a large and a small basis (cardinal numbers Ls, Ss); Hamiltonian, geometry and correlated electrons are fixed. Errors are target minus estimate. Ezero is the exact ground-state energy, Ehinf the CCSD(T) basis limit, Dh = EhL − EhS, Dl = ElL − ElS.

The difference δ(X), CCSD(T) minus MP2 at cardinal number X, is assumed to be ds + As/X³, with limit ds, or, where stated, ds + As/X³ + Cs/X⁵. Values dX, dY of δ at cardinal numbers Xs, Ys give the two-point extrapolation (Xs³·dX − Ys³·dY)/(Xs³ − Ys³); eX, eY are perturbations of these values, eta a perturbation size. For monomers 1, 2 and their dimer, k1, k2, k12 replace ds and A1, A2, A12 replace As.
-/

open Real

namespace ErrorOfTheFocalPointAdditivity

/-- The error of the focal-point estimate against CCSD(T) in the large basis equals the CCSD(T) − MP2 difference in the large basis minus that in the small basis. -/
theorem additivity_error_eq_change_in_method_difference (EhL ElL EhS ElS : ℝ) :
    EhL - (ElL + (EhS - ElS)) = EhL - ElL - (EhS - ElS) := by
  ring

/-- The additivity error equals the shift of the CCSD(T) energy from the small to the large basis minus the corresponding shift of the MP2 energy. -/
theorem additivity_error_eq_difference_of_basis_shifts (EhL ElL EhS ElS : ℝ) :
    EhL - (ElL + (EhS - ElS)) = EhL - EhS - (ElL - ElS) := by
  ring

/-- The error of the focal-point estimate against the exact ground-state energy is the sum of the error of CCSD(T) at its basis limit, the basis error of CCSD(T) in the large basis, and the additivity error. -/
theorem total_error_eq_method_plus_basis_plus_additivity_error (EhL ElL EhS ElS Ezero Ehinf : ℝ) :
    Ezero - (ElL + EhS - ElS) = Ezero - Ehinf + (Ehinf - EhL) + (EhL - ElL - (EhS - ElS)) := by
  ring

/-- For positive basis shifts with ratio r = Dl/Dh, the squared focal-point error (Dh − Dl)² minus the squared error Dh² of plain small-basis CCSD(T) equals Dh²·r·(r − 2). -/
theorem squared_error_difference_in_terms_of_shift_ratio (Dh Dl : ℝ) (hDh : 0 < Dh) (hDl : 0 < Dl) :
    (Dh - Dl) ^ 2 - Dh ^ 2 = Dh ^ 2 * (Dl / Dh) * (Dl / Dh - 2) := by
  field_simp
  ring

/-- Under the inverse-cube law, the additivity error δ(Ls) − δ(Ss) equals −(As/Ss³)·(1 − (Ss/Ls)³). -/
theorem additivity_error_under_inverse_cube_law (ds As Ss Ls : ℝ) (hSs : 0 < Ss) (hLs : 0 < Ls) :
    ds + As / Ls ^ 3 - (ds + As / Ss ^ 3) = (-As) / Ss ^ 3 * (1 - (Ss / Ls) ^ 3) := by
  field_simp
  ring

/-- From cardinal number X − 1 to X, where X = Xs + 2, the inverse-cube term of δ changes by −As·(3X² − 3X + 1)/(X³·(X − 1)³). -/
theorem inverse_cube_step_between_consecutive_cardinal_numbers (As Xs : ℝ) (hXs : 0 < Xs) :
    As / (Xs + 2) ^ 3 - As / (Xs + 1) ^ 3 = (-As) * (3 * (Xs + 2) ^ 2 - 3 * (Xs + 2) + 1) / ((Xs + 2) ^ 3 * (Xs + 1) ^ 3) := by
  field_simp
  ring

/-- The two-point extrapolation minus the computed value dX equals Ys³·(dX − dY)/(Xs³ − Ys³). -/
theorem two_point_extrapolation_minus_computed_difference (dX dY Xs Ys : ℝ) (hXs : 0 < Xs) (hYs : 0 < Ys) (hne : Xs ^ 3 - Ys ^ 3 ≠ 0) :
    (Xs ^ 3 * dX - Ys ^ 3 * dY) / (Xs ^ 3 - Ys ^ 3) - dX = Ys ^ 3 * (dX - dY) / (Xs ^ 3 - Ys ^ 3) := by
  field_simp
  ring

/-- Adding eX and eY to the two data shifts the two-point extrapolation by (Xs³·eX − Ys³·eY)/(Xs³ − Ys³). -/
theorem extrapolation_shift_from_data_perturbations (dX dY eX eY Xs Ys : ℝ) (hXs : 0 < Xs) (hYs : 0 < Ys) (hne : Xs ^ 3 - Ys ^ 3 ≠ 0) :
    (Xs ^ 3 * (dX + eX) - Ys ^ 3 * (dY + eY)) / (Xs ^ 3 - Ys ^ 3) - (Xs ^ 3 * dX - Ys ^ 3 * dY) / (Xs ^ 3 - Ys ^ 3) = (Xs ^ 3 * eX - Ys ^ 3 * eY) / (Xs ^ 3 - Ys ^ 3) := by
  ring

/-- For opposite perturbations eX = eta and eY = −eta, the shift of the two-point extrapolation is eta times the factor (Xs³ + Ys³)/(Xs³ − Ys³). -/
theorem extrapolation_shift_for_opposite_perturbations (Xs Ys eta : ℝ) (hXs : 0 < Xs) (hYs : 0 < Ys) (heta : 0 < eta)
    (hne : Xs ^ 3 - Ys ^ 3 ≠ 0) :
    (Xs ^ 3 * eta - Ys ^ 3 * (-eta)) / (Xs ^ 3 - Ys ^ 3) = eta * (Xs ^ 3 + Ys ^ 3) / (Xs ^ 3 - Ys ^ 3) := by
  ring

/-- If δ(X) = ds + As/X³ + Cs/X⁵, the limit ds minus the two-point extrapolation equals Cs·(Xs + Ys)/(Xs²·Ys²·(Xs² + Xs·Ys + Ys²)), independent of ds and As. -/
theorem extrapolation_residual_from_inverse_fifth_power_term (ds As Cs Xs Ys : ℝ) (hXs : 0 < Xs) (hYs : 0 < Ys) (hne : Xs ^ 3 - Ys ^ 3 ≠ 0) :
    ds - (Xs ^ 3 * (ds + As / Xs ^ 3 + Cs / Xs ^ 5) - Ys ^ 3 * (ds + As / Ys ^ 3 + Cs / Ys ^ 5)) / (Xs ^ 3 - Ys ^ 3) = Cs * (Xs + Ys) / (Xs ^ 2 * Ys ^ 2 * (Xs ^ 2 + Xs * Ys + Ys ^ 2)) := by
  field_simp
  ring

/-- If δ has an inverse-fifth-power term with Cs = −As·Xs², that term cancels the inverse-cube term at cardinal number Xs, so the unextrapolated δ(Xs) equals the limit ds. -/
theorem method_difference_eq_limit_when_power_terms_cancel (ds As Xs : ℝ) (hXs : 0 < Xs) :
    ds + As / Xs ^ 3 + (-As) * Xs ^ 2 / Xs ^ 5 = ds := by
  field_simp
  ring

/-- If δ obeys the inverse-cube law for both monomers and the dimer, so does the CCSD(T) − MP2 difference of the binding energy (monomers minus dimer), with limit k1 + k2 − k12 and coefficient A1 + A2 − A12. -/
theorem binding_energy_difference_obeys_inverse_cube_law (A1 A2 A12 k1 k2 k12 Xs : ℝ) (hXs : 0 < Xs) :
    k1 + A1 / Xs ^ 3 + (k2 + A2 / Xs ^ 3) - (k12 + A12 / Xs ^ 3) = k1 + k2 - k12 + (A1 + A2 - A12) / Xs ^ 3 := by
  ring

end ErrorOfTheFocalPointAdditivity
